import Mathlib

/-!
# Far-end voltage of a wire driven by a linear voltage ramp

A gate drives a metal wire, modelled as a resistance r leading from the gate output to a grounded capacitor of capacitance cb at the far end. The gate output rises linearly from 0 to V during the ramp duration T, so at time t after the start of the ramp it is V·t/T. The far capacitor starts uncharged. The time constant is tau = r·cb, and v2 is the voltage at the far end at time t. The theorems take as given the closed form v2 = (V/T)·(t − tau·(1 − e^(−t/tau))), which describes the far end during the ramp. All of these quantities are real numbers, and T, r, cb and V are positive.
-/

open Real

namespace FarEndVoltageOfAWire

/-- The closed form for the far-end voltage gives zero at t = 0. -/
theorem far_end_voltage_zero_at_ramp_start (T r cb V : ℝ) (hT : 0 < T) (hr : 0 < r) (hcb : 0 < cb) (hV : 0 < V) :
    V / T * (0 - r * cb * (1 - exp ((-0) / (r * cb)))) = 0 := by
  norm_num

/-- For t > 0, the closed form for the far-end voltage equals the ramp voltage V·t/T multiplied by 1 − (1 − e^(−x))/x, where x = t/tau. -/
theorem far_end_voltage_eq_ramp_voltage_mul_factor (t T r cb V tau v2 : ℝ) (ht : 0 < t) (hT : 0 < T) (hr : 0 < r) (hcb : 0 < cb)
    (hV : 0 < V) (etau : tau = r * cb)
    (ev2 : v2 = V / T * (t - tau * (1 - exp ((-t) / tau)))) :
    v2 = V * (t / T) * (1 - (1 - exp (-(t / tau))) / (t / tau)) := by
  subst ev2 etau
  field_simp

end FarEndVoltageOfAWire
